import Mathlib

/-!
# Boundary values of the sheet current under a top contact

A metal strip lies on a two-dimensional conducting sheet and takes up current along its length L, from the edge at the channel (x = 0) to the far end (x = L). The metal is an equipotential, nothing varies across the width, the sheet and the interface are ohmic, and the state is steady. The sheet resistance under the metal is s, the specific contact resistivity of the interface is r, and √(r / s) is the transfer length. The current arriving from the channel is cur, and no current flows in the sheet at the far end. The current in the sheet, positive towards +x, then has the profile I(x) = cur · sinh((L − x) / √(r / s)) / sinh(L / √(r / s)). The theorems evaluate this profile at the two ends of the contact.
-/

open Real

namespace BoundaryValuesOfTheSheetCurrent

/-- At the edge facing the channel, x = 0, the current profile equals the current arriving from the channel. -/
theorem sheet_current_at_channel_edge (L r s cur : ℝ) (hL : 0 < L) (hr : 0 < r) (hs : 0 < s) (hcur : 0 < cur) :
    cur * sinh ((L - 0) / √(r / s)) / sinh (L / √(r / s)) = cur := by
  field_simp
  ring

/-- At the far end of the contact, x = L, the current profile is zero. -/
theorem sheet_current_at_far_end_eq_zero (L r s cur : ℝ) (hL : 0 < L) (hr : 0 < r) (hs : 0 < s) (hcur : 0 < cur) :
    cur * sinh ((L - L) / √(r / s)) / sinh (L / √(r / s)) = 0 := by
  norm_num

end BoundaryValuesOfTheSheetCurrent
